import Mathlib

/-!
# The monolayer point of the BET isotherm

In the BET model, independent, equivalent surface sites carry columns of molecules in equilibrium with an ideal gas. Layers above the first bind like the bulk condensate. Here x is pressure over saturation pressure and cs is the BET constant. A bare site has weight 1, a column of height h≥1 weight cs·xʰ.

For 0<x<1, summation gives these closed forms, taken as given: the site partition function Z = (1−x+cs·x)/(1−x), the mean amount in monolayers n = cs·x/((1−x)(1−x+cs·x)), and the weighted count of molecules above the first layer F = cs·x²/(1−x)². The bare fraction is 1/Z.

To first order, extra binding u (in units of k_BT) in layer number l≥2 shifts the logarithm of the monolayer pressure by −A·u, where A = (1−x)·x^(l−2)·[l−1−(l−2)x]/2, evaluated at x = 1/(1+√cs).
-/

open Real

namespace TheMonolayerPointOfTheBet

/-- At the reduced pressure x = 1/(1 + √cs), the BET mean adsorbed amount is exactly one monolayer, for positive cs and a nonzero denominator. -/
theorem amount_eq_one_at_monolayer_pressure (cs : ℝ) (hcs : 0 < cs)
    (hne : (1 - 1 / (1 + √cs)) * (1 - 1 / (1 + √cs) + cs * (1 / (1 + √cs))) ≠ 0) :
    cs * (1 / (1 + √cs)) / ((1 - 1 / (1 + √cs)) * (1 - 1 / (1 + √cs) + cs * (1 / (1 + √cs)))) = 1 := by
  grind

/-- At the monolayer point x = 1/(1 + √cs), the BET bare fraction (1 − x)/(1 − x + cs·x) equals the reduced pressure 1/(1 + √cs), for positive cs and a nonzero denominator. -/
theorem bare_fraction_eq_reduced_pressure_at_monolayer (cs : ℝ) (hcs : 0 < cs) (hne : 1 - 1 / (1 + √cs) + cs * (1 / (1 + √cs)) ≠ 0) :
    (1 - 1 / (1 + √cs)) / (1 - 1 / (1 + √cs) + cs * (1 / (1 + √cs))) = 1 / (1 + √cs) := by
  grind

/-- The bracket l − 1 − (l − 2)x in the pressure-shift coefficient A of layer l equals (l − 1)(1 − x) + x. -/
theorem pressure_shift_bracket_as_sum (x l : ℝ) (hx : 0 < x) (hl : 0 < l) :
    l - 1 - (l - 2) * x = (l - 1) * (1 - x) + x := by
  ring

end TheMonolayerPointOfTheBet
